import Mathlib

/-!
# Rate constants and turnover frequency of a catalytic cycle

A catalytic site passes through its states in a single closed cycle, at constant temperature T and gas pressures. Step i leads from state i to the next state, and the last step leads back to state 1.

For three states, a1, a2, a3 are the molar Gibbs energies of the intermediates and b1, b2, b3 those of the transition states that follow them, all divided by RT and counted from a zero that makes them positive. The reaction Gibbs energy of one turnover is ΔG_r < 0, and d = −ΔG_r/(RT). Rate constants follow transition-state theory, in units of k_BT/h.

For two states, p1, p2 are the forward and m1, m2 the backward rate constants of steps 1 and 2, with gas pressures included, and D2 is their sum. The steady-state coverages of states 1 and 2 are (p2 + m1)/D2 and (p1 + m2)/D2.
-/

open Real

namespace RateConstantsAndTurnoverFrequencyOf

/-- In a three-step cycle, the product of the forward rate constants divided by the product of the backward ones equals exp(−ΔG_r/(RT)). -/
theorem three_step_cycle_rate_constant_ratio (a1 a2 a3 b1 b2 b3 d : ℝ) (ha1 : 0 < a1) (ha2 : 0 < a2) (ha3 : 0 < a3) (hb1 : 0 < b1)
    (hb2 : 0 < b2) (hb3 : 0 < b3) (hd : 0 < d) :
    exp (a1 - b1) * exp (a2 - b2) * exp (a3 - b3) / (exp (a2 - b1) * exp (a3 - b2) * exp (a1 - d - b3)) = exp d := by
  simp only [Real.exp_add, Real.exp_sub, Real.exp_neg]
  field_simp

/-- In a two-state cycle, the net rate of step 1 at the given coverages equals (1 − a)/S. Here a is the product of the backward rate constants divided by that of the forward ones, and S = 1/p1 + 1/p2 + m1/(p1·p2) + m2/(p1·p2). -/
theorem two_state_cycle_net_rate_eq_turnover_formula (p1 p2 m1 m2 D2 : ℝ) (hp1 : 0 < p1) (hp2 : 0 < p2) (hm1 : 0 < m1) (hm2 : 0 < m2)
    (eD2 : D2 = p1 + p2 + m1 + m2) :
    p1 * (p2 + m1) / D2 - m1 * (p1 + m2) / D2 = (1 - m1 * m2 / (p1 * p2)) / (1 / p1 + 1 / p2 + m1 / (p1 * p2) + m2 / (p1 * p2)) := by
  subst eD2
  field_simp
  ring

end RateConstantsAndTurnoverFrequencyOf
